import Mathlib

/-!
# Cluster amplitudes of a CI wavefunction reproduce its triples and quadruples

A configuration interaction (CI) wavefunction is written Ψ = (1 + C₁ + C₂ + …)Φ, where Φ is the reference determinant, ⟨Φ|Ψ⟩ = 1, and Cₙ excites n electrons (rank n) from occupied to empty spin orbitals. These operators commute; the theorems represent C₁, C₂, C₃, C₄ by real numbers c1, c2, c3, c4.

The cluster operator τ = ln(1 + C₁ + C₂ + …) has the parts
τ₁ = c1,
τ₂ = c2 − c1²/2,
τ₃ = c3 − c1·c2 + c1³/3,
τ₄ = c4 − c1·c3 − c2²/2 + c1²·c2 − c1⁴/4.

The rank-3 and rank-4 parts of exp(τ) are
B₃ = τ₃ + τ₁τ₂ + τ₁³/6,
B₄ = τ₄ + τ₁τ₃ + τ₂²/2 + τ₁²τ₂/2 + τ₁⁴/24.

These expressions are taken as given. B₃ and B₄ enter the externally corrected coupled cluster singles and doubles equations.
-/

open Real

namespace ClusterAmplitudesOfACiWavefunction

/-- With the cluster amplitudes expressed through the CI coefficients, the rank-3 part of exp(τ), τ₃ + τ₁τ₂ + τ₁³/6, equals the CI triples term c3. -/
theorem rank_three_part_of_cluster_exponential_eq_ci_triples (c1 c2 c3 : ℝ) :
    c3 - c1 * c2 + c1 ^ 3 / 3 + c1 * (c2 - c1 ^ 2 / 2) + c1 ^ 3 / 6 = c3 := by
  ring

/-- Half the square of the doubles amplitude τ₂ = c2 − c1²/2 equals c2²/2 − c1²·c2/2 + c1⁴/8. -/
theorem half_square_of_doubles_amplitude_in_ci_coefficients (c1 c2 : ℝ) :
    (c2 - c1 ^ 2 / 2) ^ 2 / 2 = c2 ^ 2 / 2 - c1 ^ 2 * c2 / 2 + c1 ^ 4 / 8 := by
  ring

/-- With the cluster amplitudes expressed through the CI coefficients, the rank-4 part of exp(τ), τ₄ + τ₁τ₃ + τ₂²/2 + τ₁²τ₂/2 + τ₁⁴/24, equals the CI quadruples term c4. -/
theorem rank_four_part_of_cluster_exponential_eq_ci_quadruples (c1 c2 c3 c4 : ℝ) :
    c4 - c1 * c3 - c2 ^ 2 / 2 + c1 ^ 2 * c2 - c1 ^ 4 / 4 + c1 * (c3 - c1 * c2 + c1 ^ 3 / 3) + (c2 - c1 ^ 2 / 2) ^ 2 / 2 + c1 ^ 2 * (c2 - c1 ^ 2 / 2) / 2 + c1 ^ 4 / 24 = c4 := by
  ring

end ClusterAmplitudesOfACiWavefunction
